import Mathlib

/-!
# Velocity gained between collisions by an electron in crossed electric and magnetic fields

A nonrelativistic electron of charge −e and mass m moves through a gas in uniform static fields. The electric field, of magnitude E, points along −x, so the electric force is along +x. The magnetic field, of magnitude B, points along +z. Here a = eE/m is the electric acceleration, w = eB/m is the cyclotron angular frequency, and t is the time since the last collision; all three are taken positive. Between collisions the velocity v obeys dv_x/dt = a − w·v_y and dv_y/dt = w·v_x. It is the sum of the velocity left by the last collision, rotated by the magnetic field, and a field-driven part s with components s_x = a·sin(wt)/w and s_y = a·(1 − cos(wt))/w. The two theorems check that s satisfies these equations of motion; deriv is the derivative with respect to t.
-/

open Real

namespace VelocityGainedBetweenCollisionsByAn

/-- The time derivative of s_x = a·sin(wt)/w equals a − w·s_y, with s_y = a·(1 − cos(wt))/w. This is the equation of motion along the electric force. -/
theorem field_driven_velocity_satisfies_x_equation_of_motion (a w t : ℝ) (ha : 0 < a) (hw : 0 < w) (ht : 0 < t) :
    deriv (fun t ↦ a * sin (w * t) / w) t = a - w * a * (1 - cos (w * t)) / w := by
  have hder : HasDerivAt (fun t ↦ a * sin (w * t) / w) _ t :=
    (((hasDerivAt_id' _).const_mul w).sin.const_mul a).div_const w
  rw [hder.deriv]
  field_simp
  ring

/-- The time derivative of s_y = a·(1 − cos(wt))/w equals w·s_x, with s_x = a·sin(wt)/w. This is the equation of motion along the E × B direction. -/
theorem field_driven_velocity_satisfies_y_equation_of_motion (a w t : ℝ) (ha : 0 < a) (hw : 0 < w) (ht : 0 < t) :
    deriv (fun t ↦ a * (1 - cos (w * t)) / w) t = w * a * sin (w * t) / w := by
  have hder : HasDerivAt (fun t ↦ a * (1 - cos (w * t)) / w) _ t :=
    ((((hasDerivAt_id' _).const_mul w).cos.const_sub 1).const_mul a).div_const w
  rw [hder.deriv]
  ring

end VelocityGainedBetweenCollisionsByAn
